import Mathlib

/-!
# Germanium content of a SiGe film grown from depleted gas

A film Si₁₋ₓGeₓ grows from disilane and germane in a well-mixed reactor in steady state. The gas is ideal, and the two precursors are its only carriers of Si and Ge. Every Si or Ge atom that leaves the gas inside the reactor enters the film, which has the same composition on all growth surfaces. The film obeys the surface law x/(1 − x) = m · p_Ge/p_Si, where m is a positive constant and each pressure is the precursor's partial pressure times the number of Si or Ge atoms in its molecule.

The symbol r is the Ge/Si atom ratio of the inlet flow, u is the fraction of the entering Si atoms that end in the film, and y = x/(1 − x) is the Ge/Si atom ratio of the film.
-/

open Real

namespace GermaniumContentOfASigeFilm

/-- The germanium fraction of the film, x = m r / (1 + (m − 1) u + m r), has the derivative −(m − 1) m r / (1 + (m − 1) u + m r)² with respect to the silicon conversion u, at fixed m and r. -/
theorem deriv_germanium_fraction_wrt_silicon_conversion (m r u : ℝ) (hm : 0 < m) (hr : 0 < r) (hu : 0 < u) (hne : 1 + (m - 1) * u + m * r ≠ 0)
    (hne1 : (1 + (m - 1) * u + m * r) ^ 2 ≠ 0) :
    deriv (fun u ↦ m * r / (1 + (m - 1) * u + m * r)) u = (-(m - 1)) * m * r / (1 + (m - 1) * u + m * r) ^ 2 := by
  have hder : HasDerivAt (fun u ↦ m * r / (1 + (m - 1) * u + m * r)) _ u :=
    (hasDerivAt_const _ (m * r)).fun_div ((((hasDerivAt_id' _).const_mul (m - 1)).const_add 1).add_const (m * r)) hne
  rw [hder.deriv]
  ring

/-- For the surface coefficient written as m = y (1 − u) / (r − y u), the relative sensitivity to the film ratio, (y/m) ∂m/∂y at fixed r and u, equals r / (r − y u). -/
theorem relative_sensitivity_of_surface_coefficient_to_film_ratio (r u y : ℝ) (hr : 0 < r) (hu : 0 < u) (hy : 0 < y) (hne : 1 - u ≠ 0)
    (hne1 : r - y * u ≠ 0) :
    deriv (fun y ↦ y * (1 - u) / (r - y * u)) y * (r - y * u) / (1 - u) = r / (r - y * u) := by
  have hder : HasDerivAt (fun y ↦ y * (1 - u) / (r - y * u)) _ y :=
    ((hasDerivAt_id' _).mul_const (1 - u)).fun_div (((hasDerivAt_id' _).mul_const u).const_sub r) hne1
  rw [hder.deriv]
  field_simp
  ring

end GermaniumContentOfASigeFilm
